import Mathlib

/-!
# Equivalent Hold Time of a Linear Bake Ramp

Gas diffuses in a chamber wall of uniform temperature T with the coefficient D = D₀ exp(−E/(kT)), where D₀ and the activation energy E are positive constants and k is the Boltzmann constant. The wall is heated at a constant rate b to the peak temperature Tₘ. The variable v = Tₘ/T − 1 measures the distance from the peak, so 1/(1 + v)² is (T/Tₘ)². The variable u = kT/E is the scaled temperature, and exp(−1/u) is D/D₀.

The dose is the time integral of D. The hold time at T that gives the dose collected so far is g·kT²/(Eb), where g(u) obeys the scaled balance u² dg/du + (1 + 2u) g = 1. The function sin u serves as a sample function in place of g and is not a solution of the balance.
-/

open Real

namespace EquivalentHoldTimeOfALinear

/-- The factor 1/(1 + v)² minus its linear bound 1 − 2v equals v²(3 + 2v)/(1 + v)² for v > 0. -/
theorem inverse_square_factor_sub_linear_bound (v : ℝ) (hv : 0 < v) :
    1 / (1 + v) ^ 2 - (1 - 2 * v) = v ^ 2 * (3 + 2 * v) / (1 + v) ^ 2 := by
  field_simp
  ring

/-- The quadratic bound 1 − 2v + 3v² minus the factor 1/(1 + v)² equals v³(4 + 3v)/(1 + v)² for v > 0. -/
theorem quadratic_bound_sub_inverse_square_factor (v : ℝ) (hv : 0 < v) :
    1 - 2 * v + 3 * v ^ 2 - 1 / (1 + v) ^ 2 = v ^ 3 * (4 + 3 * v) / (1 + v) ^ 2 := by
  field_simp
  ring

/-- With the trial function 1 − 2u for g, the left side of the scaled balance equals 1 − 6u². -/
theorem scaled_balance_of_linear_trial_function (u : ℝ) (hu : 0 < u) :
    u ^ 2 * deriv (fun u ↦ 1 - 2 * u) u + (1 + 2 * u) * (1 - 2 * u) = 1 - 6 * u ^ 2 := by
  have hder : HasDerivAt (fun u ↦ 1 - 2 * u) _ u :=
    ((hasDerivAt_id' _).const_mul 2).const_sub 1
  rw [hder.deriv]
  ring

/-- The derivative of u² exp(−1/u) sin u with respect to u is exp(−1/u) times the left side of the scaled balance with sin u in place of g. -/
theorem integrating_factor_applied_to_sine (u : ℝ) (hu : 0 < u) :
    deriv (fun u ↦ u ^ 2 * exp ((-1) / u) * sin u) u = exp ((-1) / u) * (u ^ 2 * cos u + (1 + 2 * u) * sin u) := by
  have hder : HasDerivAt (fun u ↦ u ^ 2 * exp ((-1) / u) * sin u) _ u :=
    (((hasDerivAt_id' _).fun_pow 2).fun_mul ((hasDerivAt_const _ (-1)).fun_div (hasDerivAt_id' _) (by positivity)).exp).fun_mul (hasDerivAt_id' _).sin
  rw [hder.deriv]
  field_simp
  ring

/-- The derivative of u⁴ exp(−1/u) with respect to the scaled temperature u is (u² + 4u³) exp(−1/u). -/
theorem deriv_pow_four_mul_exp_neg_inv (u : ℝ) (hu : 0 < u) :
    deriv (fun u ↦ u ^ 4 * exp ((-1) / u)) u = (u ^ 2 + 4 * u ^ 3) * exp ((-1) / u) := by
  have hder : HasDerivAt (fun u ↦ u ^ 4 * exp ((-1) / u)) _ u :=
    ((hasDerivAt_id' _).fun_pow 4).fun_mul ((hasDerivAt_const _ (-1)).fun_div (hasDerivAt_id' _) (by positivity)).exp
  rw [hder.deriv]
  field_simp
  ring

end EquivalentHoldTimeOfALinear
